import Mathlib

/-!
# Electronic heat conduction by parallel bands

Two or three bands of a crystal conduct in parallel along one principal axis, in linear response and without a magnetic field. Band i has electrical conductivity ai, Seebeck coefficient si and thermal conductivity ki, the last defined at zero current in that band. The temperature is tt, and G = dT/dr is its gradient along the position r. The driving field is F = (1/e) dμ̃/dr, with e the positive elementary charge and μ̃ the electrochemical potential of the electrons, shared by all bands. The premises are the electric current density ji = ai (F − si G) and the heat current density qi = tt si ji − ki G, with heat counted relative to μ̃. Fopen is the value of F at which the electric currents of two bands add to zero.
-/

open Real

namespace ElectronicHeatConductionByParallelBands

/-- When the total electric current of two bands is zero, the current density in band 1 is a1 a2 (s2 − s1) G / (a1 + a2). -/
theorem band_one_current_at_zero_total_current (a1 a2 G s1 s2 Fopen : ℝ) (ha1 : 0 < a1) (ha2 : 0 < a2) (hG : 0 < G)
    (eFopen : Fopen = G * (a1 * s1 + a2 * s2) / (a1 + a2)) :
    a1 * (Fopen - s1 * G) = a1 * a2 * (s2 - s1) * G / (a1 + a2) := by
  subst eFopen
  field_simp
  ring

/-- At zero total electric current, the electronic thermal conductivity of two bands, minus the total heat current density divided by G, is the sum of the band values plus tt a1 a2 (s1 − s2)² / (a1 + a2). -/
theorem two_band_thermal_conductivity_at_zero_total_current (a1 a2 k1 k2 tt G s1 s2 Fopen : ℝ) (ha1 : 0 < a1) (ha2 : 0 < a2) (hk1 : 0 < k1)
    (hk2 : 0 < k2) (htt : 0 < tt) (hG : 0 < G)
    (eFopen : Fopen = G * (a1 * s1 + a2 * s2) / (a1 + a2)) :
    (-(tt * s1 * a1 * (Fopen - s1 * G) - k1 * G + tt * s2 * a2 * (Fopen - s2 * G) - k2 * G)) / G = k1 + k2 + tt * a1 * a2 * (s1 - s2) ^ 2 / (a1 + a2) := by
  subst eFopen
  field_simp
  ring

/-- For three bands, the sum of ai si² minus the square of the sum of ai si divided by the total conductivity equals a sum over the three pairs of bands. Each pair contributes the product of its conductivities times the squared difference of its Seebeck coefficients, divided by the total conductivity. -/
theorem three_band_seebeck_spread_eq_pair_sum (a1 a2 a3 s1 s2 s3 : ℝ) (ha1 : 0 < a1) (ha2 : 0 < a2) (ha3 : 0 < a3) :
    a1 * s1 ^ 2 + a2 * s2 ^ 2 + a3 * s3 ^ 2 - (a1 * s1 + a2 * s2 + a3 * s3) ^ 2 / (a1 + a2 + a3) = (a1 * a2 * (s1 - s2) ^ 2 + a1 * a3 * (s1 - s3) ^ 2 + a2 * a3 * (s2 - s3) ^ 2) / (a1 + a2 + a3) := by
  field_simp
  ring

end ElectronicHeatConductionByParallelBands
